import Mathlib

/-!
# Energy of a hole in a thin film and the work of adhesion

A film of thickness hh covers a flat, rigid substrate. Only the isotropic energies per area count: g (film surface), gs (bare substrate) and gi (interface). Young's relation gs = gi + g·cos th defines the contact angle th. A through-hole is a vertical-walled cylinder of radius r in a periodic cell of area Ac. The film keeps a flat top and its volume, so the wall height is Hw = hh·Ac/(Ac − π·r²). Ecell is the cell's energy relative to the closed film, summed over its surfaces; Etext is the closed-form expression for it. For an infinite film this energy becomes 2π·g·r·hh − π·g·r²·(1 − cos th), with critical radius rc = hh/(1 − cos th). The slope of critical radius against thickness is mm = 1/(1 − cos th). The work of adhesion is W = g + gs − gi, and W/g = 2 − 1/mm.
-/

open Real

namespace EnergyOfAHoleInA

/-- With volume conservation and Young's relation, the energies of film top, interface, bare substrate and hole wall, minus the energy of the closed film, add up to 2π·g·r·hh·Ac/(Ac − π·r²) − π·g·r²·(1 − cos th). -/
theorem hole_energy_in_periodic_cell (r hh g gi Ac th Hw gs Ecell Etext : ℝ) (hr : 0 < r) (hhh : 0 < hh) (hg : 0 < g)
    (hgi : 0 < gi) (hAc : 0 < Ac) (hth : 0 < th) (hne : Ac - π * r ^ 2 ≠ 0)
    (eHw : Hw = hh * Ac / (Ac - π * r ^ 2)) (egs : gs = gi + g * cos th)
    (eEcell : Ecell = (g + gi) * (Ac - π * r ^ 2) + gs * π * r ^ 2 + 2 * π * r * Hw * g - (g + gi) * Ac)
    (eEtext : Etext = 2 * π * g * r * hh * Ac / (Ac - π * r ^ 2) - π * g * r ^ 2 * (1 - cos th)) :
    Ecell = Etext := by
  subst eEtext eEcell egs eHw
  ring

/-- At the critical radius rc = hh/(1 − cos th), the energy of a hole in an infinite film, relative to the closed film, equals π·g·hh²/(1 − cos th). -/
theorem hole_energy_at_critical_radius (hh g th rc : ℝ) (hhh : 0 < hh) (hg : 0 < g) (hth : 0 < th) (hne : 1 - cos th ≠ 0)
    (erc : rc = hh / (1 - cos th)) :
    2 * π * g * rc * hh - π * g * rc ^ 2 * (1 - cos th) = π * g * hh ^ 2 / (1 - cos th) := by
  subst erc
  field_simp
  ring

/-- By Young's relation, the work of adhesion g + gs − gi divided by the film's surface energy g equals 1 + cos th. -/
theorem adhesion_ratio_eq_one_add_cos_contact_angle (g gi th gs : ℝ) (hg : 0 < g) (hgi : 0 < gi) (hth : 0 < th) (egs : gs = gi + g * cos th) :
    (g + gs - gi) / g = 1 + cos th := by
  subst egs
  field_simp
  ring

/-- For a positive slope mm, the derivative of the adhesion ratio W/g = 2 − 1/mm with respect to mm is 1/mm². -/
theorem deriv_adhesion_ratio_wrt_slope (mm : ℝ) (hmm : 0 < mm) :
    deriv (fun mm ↦ 2 - 1 / mm) mm = 1 / mm ^ 2 := by
  have hder : HasDerivAt (fun mm ↦ 2 - 1 / mm) _ mm :=
    ((hasDerivAt_const _ 1).fun_div (hasDerivAt_id' _) (by positivity)).const_sub 2
  rw [hder.deriv]
  ring

end EnergyOfAHoleInA
